import Mathlib

/-!
# Strain energy and mixing energy of a SiGe layer on silicon

A thin silicon–germanium layer is coherent on Si(001), with equal in-plane strains and a stress-free top surface. The magnitude of each in-plane strain is u, and c1 and c2 are the cubic elastic constants C₁₁ and C₁₂ of the layer. The strain normal to the surface, counted relative to the sign of the in-plane strain, is −2·c2·u/c1.

The strained layer has the germanium atomic fraction x, and a relaxed alloy in equilibrium with the same gas at the same temperature has the fraction y. In both, the mixing energy per mole of atoms at germanium fraction x is om·x·(1 − x), with the same constant coefficient om, here taken as positive.
-/

open Real

namespace StrainEnergyAndMixingEnergyOf

/-- With the normal strain −2·c2·u/c1, the elastic energy density of the layer equals the biaxial modulus c1 + c2 − 2·c2²/c1 times the square of the in-plane strain. -/
theorem elastic_energy_density_eq_biaxial_modulus_mul_strain_sq (u c1 c2 : ℝ) (hu : 0 < u) (hc1 : 0 < c1) (hc2 : 0 < c2) :
    c1 * (2 * u ^ 2 + ((-2) * c2 * u / c1) ^ 2) / 2 + c2 * (u ^ 2 + 2 * u * ((-2) * c2 * u / c1)) = (c1 + c2 - 2 * c2 ^ 2 / c1) * u ^ 2 := by
  field_simp
  ring

/-- The derivative of the mixing energy with respect to the germanium fraction, taken at the relaxed composition y, exceeds that at the strained composition x by 2·om·(x − y). -/
theorem mixing_energy_deriv_relaxed_sub_strained (x y om : ℝ) (hx : 0 < x) (hy : 0 < y) (hom : 0 < om) :
    deriv (fun x ↦ om * x * (1 - x)) y - deriv (fun x ↦ om * x * (1 - x)) x = 2 * om * (x - y) := by
  have hder1 : HasDerivAt (fun x ↦ om * x * (1 - x)) _ y :=
    ((hasDerivAt_id' _).const_mul om).fun_mul ((hasDerivAt_id' _).const_sub 1)
  have hder2 : HasDerivAt (fun x ↦ om * x * (1 - x)) _ x :=
    ((hasDerivAt_id' _).const_mul om).fun_mul ((hasDerivAt_id' _).const_sub 1)
  rw [hder1.deriv, hder2.deriv]
  ring

end StrainEnergyAndMixingEnergyOf
